import Mathlib

/-!
# Second-order quadrupolar shift and its orientation dependence under magic-angle spinning

A half-integer spin I≥3/2 with Larmor frequency ν₀ has a weak quadrupolar coupling ν_Q=3C_Q/[2I(2I−1)], treated to second order. KK=I(I+1), mm is the magnetic quantum number m, and rm is r(m)=|⟨m+1|I₊|m⟩|². vxx, vyy, vxy, vxz, vyz are laboratory components (z along the magnetic field) of v, the electric field gradient divided by its largest-magnitude principal value. w1sq and w2sq weight the Δm=±1 and Δm=±2 couplings. En2 is level m's second-order energy in units of hν_Q²/ν₀. The tensor v has principal values lX, lY, 1, asymmetry eta=η, and tauP=tr v².

Under magic-angle spinning about the unit vector n, the central transition's centreband depends on orientation through −(ν_Q²/ν₀)(KK−3/4)G/20, where 18G=35pp²−20s+2tauP, pp=n·vn and s=n·v²n. Gmin and Gmax denote G's extreme values. With n's polar angle β and azimuth α in the principal frame, u=cos²β and xi=ξ=η(1−u)cos2α; orientations fill the triangle 0≤u≤1, |ξ|≤η(1−u).
-/

open Real

namespace SecondOrderQuadrupolarShiftAndIts

/-- With r(m) = I(I+1) − m(m+1), the combination (2m+1)²r(m) − (2m−1)²r(m−1), which the Δm = ±1 couplings contribute to the second-order energy, equals 2m[4I(I+1) − 8m² − 1]. -/
theorem single_quantum_bracket_of_second_order_energy (KK mm rm : ℝ) (erm : rm = KK - mm * (mm + 1)) :
    (2 * mm + 1) ^ 2 * rm - (2 * mm - 1) ^ 2 * (KK - (mm - 1) * (mm - 1 + 1)) = 2 * mm * (4 * KK - 8 * mm ^ 2 - 1) := by
  subst erm
  ring

/-- The combination r(m)r(m+1) − r(m−1)r(m−2), which the Δm = ±2 couplings contribute to the second-order energy, equals −4m[2I(I+1) − 2m² − 1]. -/
theorem double_quantum_bracket_of_second_order_energy (KK mm rm : ℝ) (erm : rm = KK - mm * (mm + 1)) :
    rm * (KK - (mm + 1) * (mm + 1 + 1)) - (KK - (mm - 1) * (mm - 1 + 1)) * (KK - (mm - 2) * (mm - 2 + 1)) = (-4) * mm * (2 * KK - 2 * mm ^ 2 - 1) := by
  subst erm
  ring

/-- Given the formula for the second-order level energies, the energy of level m−1 minus that of level m is −[w1sq·(4KK − 24m(m−1) − 9) − w2sq·(2KK − 6m(m−1) − 3)]/18, in units of hν_Q²/ν₀. -/
theorem second_order_transition_shift_from_level_energies (vxx vyy vxy vxz vyz KK mm w1sq w2sq En2 : ℝ) (ew1sq : w1sq = vxz ^ 2 + vyz ^ 2)
    (ew2sq : w2sq = (vxx - vyy) ^ 2 / 4 + vxy ^ 2)
    (eEn2 : En2 = mm * (w1sq * (4 * KK - 8 * mm ^ 2 - 1) - w2sq * (2 * KK - 2 * mm ^ 2 - 1)) / 18) :
    (mm - 1) * ((vxz ^ 2 + vyz ^ 2) * (4 * KK - 8 * (mm - 1) ^ 2 - 1) - ((vxx - vyy) ^ 2 / 4 + vxy ^ 2) * (2 * KK - 2 * (mm - 1) ^ 2 - 1)) / 18 - En2 = (-(w1sq * (4 * KK - 24 * mm * (mm - 1) - 9) - w2sq * (2 * KK - 6 * mm * (mm - 1) - 3))) / 18 := by
  subst eEn2 ew2sq ew1sq
  ring

/-- The squares of the principal values −(1−η)/2, −(1+η)/2 and 1 of the normalised field gradient add up to (3/2)(1 + η²/3). -/
theorem sum_of_squared_principal_values (eta lX lY tauP : ℝ) (heta : 0 < eta) (elX : lX = (-(1 - eta)) / 2)
    (elY : lY = (-(1 + eta)) / 2) (etauP : tauP = lX ^ 2 + lY ^ 2 + 1) :
    tauP = 3 / 2 * (1 + eta ^ 2 / 3) := by
  subst etauP elY elX
  ring

/-- When s takes the value (1−η)pp/2 + (1+η)/2, as it does for a rotor axis in the principal YZ plane, 18G equals 35pp² − 10(1−η)pp − 7 − 10η + η². -/
theorem orientation_factor_in_principal_yz_plane (pp eta lX lY tauP : ℝ) (heta : 0 < eta) (elX : lX = (-(1 - eta)) / 2)
    (elY : lY = (-(1 + eta)) / 2) (etauP : tauP = lX ^ 2 + lY ^ 2 + 1) :
    35 * pp ^ 2 - 20 * ((1 - eta) * pp / 2 + (1 + eta) / 2) + 2 * tauP = 35 * pp ^ 2 - 10 * (1 - eta) * pp - 7 - 10 * eta + eta ^ 2 := by
  subst etauP elY elX
  ring

/-- The quadratic in pp that gives 18G in the principal YZ plane equals 35(pp − (1−η)/7)² + 18Gmin, with Gmin = (η² − 30η − 27)/63. -/
theorem orientation_factor_in_yz_plane_as_completed_square (pp eta Gmin : ℝ) (heta : 0 < eta) (eGmin : Gmin = (eta ^ 2 - 30 * eta - 27) / 63) :
    35 * pp ^ 2 - 10 * (1 - eta) * pp - 7 - 10 * eta + eta ^ 2 = 35 * (pp - (1 - eta) / 7) ^ 2 + 18 * Gmin := by
  subst eGmin
  ring

/-- On the side ξ = −η(1−u) of the orientation triangle, G is a parabola in u with leading coefficient (35/72)(3+η)². Its vertex lies at u = (9+5η)/[7(3+η)] and has the value Gmin = (η² − 30η − 27)/63. -/
theorem orientation_factor_on_negative_xi_side (eta u Gmin : ℝ) (heta : 0 < eta) (hu : 0 < u)
    (eGmin : Gmin = (eta ^ 2 - 30 * eta - 27) / 63) :
    (35 * u ^ 2 - 30 * u + 3) / 8 + eta ^ 2 * (5 * u - 4) / 18 + 5 * ((-eta) * (1 - u)) * (7 * u - 1) / 12 + 35 * ((-eta) * (1 - u)) ^ 2 / 72 = Gmin + 35 / 72 * (3 + eta) ^ 2 * (u - (9 + 5 * eta) / (7 * (3 + eta))) ^ 2 := by
  subst eGmin
  field_simp
  ring

/-- On the side ξ = η(1−u) of the orientation triangle, and for η ≠ 3, G is a parabola in u with leading coefficient (35/72)(3−η)². Its vertex lies at u = (9−5η)/[7(3−η)] and has the value (η² + 30η − 27)/63. -/
theorem orientation_factor_on_positive_xi_side (eta u : ℝ) (heta : 0 < eta) (hu : 0 < u) (hne : 7 * (3 - eta) ≠ 0) :
    (35 * u ^ 2 - 30 * u + 3) / 8 + eta ^ 2 * (5 * u - 4) / 18 + 5 * (eta * (1 - u)) * (7 * u - 1) / 12 + 35 * (eta * (1 - u)) ^ 2 / 72 = (eta ^ 2 + 30 * eta - 27) / 63 + 35 / 72 * (3 - eta) ^ 2 * (u - (9 - 5 * eta) / (7 * (3 - eta))) ^ 2 := by
  grind

/-- On the side u = 0, where the rotor axis lies in the principal XY plane, G equals 2/7 − 2η²/9 + (35/72)(ξ − 3/7)². -/
theorem orientation_factor_on_side_u_zero (xi eta : ℝ) (heta : 0 < eta) :
    (35 * 0 ^ 2 - 30 * 0 + 3) / 8 + eta ^ 2 * (5 * 0 - 4) / 18 + 5 * xi * (7 * 0 - 1) / 12 + 35 * xi ^ 2 / 72 = 2 / 7 - 2 * eta ^ 2 / 9 + 35 / 72 * (xi - 3 / 7) ^ 2 := by
  ring

/-- At the corner u = 1, ξ = 0, where the rotor axis lies along the principal Z axis, G equals Gmax = 1 + η²/18. -/
theorem orientation_factor_along_principal_z_axis (eta Gmax : ℝ) (heta : 0 < eta) (eGmax : Gmax = 1 + eta ^ 2 / 18) :
    (35 * 1 ^ 2 - 30 * 1 + 3) / 8 + eta ^ 2 * (5 * 1 - 4) / 18 + 5 * 0 * (7 * 1 - 1) / 12 + 35 * 0 ^ 2 / 72 = Gmax := by
  subst eGmax
  ring

/-- At the corner u = 0, ξ = −η, where the rotor axis lies along the principal Y axis, G equals 3/8 + 5η/12 + 19η²/72. -/
theorem orientation_factor_along_principal_y_axis (eta : ℝ) (heta : 0 < eta) :
    (35 * 0 ^ 2 - 30 * 0 + 3) / 8 + eta ^ 2 * (5 * 0 - 4) / 18 + 5 * (-eta) * (7 * 0 - 1) / 12 + 35 * (-eta) ^ 2 / 72 = 3 / 8 + 5 * eta / 12 + 19 * eta ^ 2 / 72 := by
  ring

/-- Gmax = 1 + η²/18 minus the value of G at the corner u = 0, ξ = −η equals 5(3+η)(1−η)/24. -/
theorem orientation_factor_difference_between_z_and_y_axes (eta Gmax : ℝ) (heta : 0 < eta) (eGmax : Gmax = 1 + eta ^ 2 / 18) :
    Gmax - ((35 * 0 ^ 2 - 30 * 0 + 3) / 8 + eta ^ 2 * (5 * 0 - 4) / 18 + 5 * (-eta) * (7 * 0 - 1) / 12 + 35 * (-eta) ^ 2 / 72) = 5 * (3 + eta) * (1 - eta) / 24 := by
  subst eGmax
  ring

end SecondOrderQuadrupolarShiftAndIts
